import Mathlib

/-!
# Thermal photons behind two attenuators in series

A matched thermal source feeds a radiometer through two matched attenuators in series, joined by lossless cables. Occupation means the number of thermal photons per travelling mode. The source supplies occupation u0. The first and second attenuators have power ratios p1 and p2 (input power over output power), and u1 and u2 are the equilibrium occupations at their temperatures. An attenuator with ratio p and equilibrium occupation u turns an incoming occupation n into n/p + (1 − 1/p)·u.

The radiometer reading is linear in u0 and u1. For a correct radiometer scale, ts is the sum of the coefficients of u0 and u1, and tc is the remaining constant term. The value of u2 inferred from them is tc/(1 − ts). A relative scale error gg multiplies both tc and ts by 1 + gg.
-/

open Real

namespace ThermalPhotonsBehindTwoAttenuatorsIn

/-- The occupation after both attenuators is a weighted sum of u0, u1 and u2. The weights are 1/(p1·p2) for the source, 1/p2 − 1/(p1·p2) for the first attenuator and 1 − 1/p2 for the second. -/
theorem output_occupation_of_two_attenuators (p1 p2 u0 u1 u2 : ℝ) (hp1 : 0 < p1) (hp2 : 0 < p2) (hu0 : 0 < u0) (hu1 : 0 < u1)
    (hu2 : 0 < u2) :
    (u0 / p1 + (1 - 1 / p1) * u1) / p2 + (1 - 1 / p2) * u2 = u0 / (p1 * p2) + (1 / p2 - 1 / (p1 * p2)) * u1 + (1 - 1 / p2) * u2 := by
  ring

/-- The derivative of the inferred occupation of the second attenuator with respect to the relative scale error gg, taken at gg = 0, equals the inferred occupation without scale error, tc/(1 − ts), divided by 1 − ts. -/
theorem deriv_inferred_occupation_wrt_scale_error (tc ts : ℝ) (htc : 0 < tc) (hts : 0 < ts) (hne : 1 - (1 + 0) * ts ≠ 0)
    (hne1 : 1 - ts ≠ 0) :
    deriv (fun gg ↦ (1 + gg) * tc / (1 - (1 + gg) * ts)) 0 = tc / (1 - ts) / (1 - ts) := by
  have hder : HasDerivAt (fun gg ↦ (1 + gg) * tc / (1 - (1 + gg) * ts)) _ 0 :=
    (((hasDerivAt_id' _).const_add 1).mul_const tc).fun_div ((((hasDerivAt_id' _).const_add 1).mul_const ts).const_sub 1) (by positivity)
  rw [hder.deriv]
  field_simp
  ring

end ThermalPhotonsBehindTwoAttenuatorsIn
